import Mathlib

/-!
# Flat-band shift of an Ag-gated silica capacitor: quadratic and linear branches

Ag⁺ ions enter an initially charge-free silica film from a positively biased gate and drift at constant velocity, without diffusion, to the silicon. There they stop and keep their charge. Here q is the elementary charge, n0 the constant ion concentration next to the gate, w the drift velocity, s the stress time, l the film thickness and ep the permittivity of the silica (εᵣε₀); all are positive.

The magnitude of the flat-band shift is the first moment of the ion charge, taken from the gate, divided by ep. Until the ion front reaches the silicon at time l/w, it follows the quadratic branch q·n0·w²·s²/(2·ep). Afterwards it follows the linear branch q·n0·l·(w·s − l/2)/ep. The theorems take these two expressions as given. Derivatives are with respect to the stress time s.
-/

open Real

namespace FlatBandShiftOfAnAg

/-- At the arrival time l/w of the ion front, the time derivative of the quadratic branch equals the time derivative of the linear branch at any positive stress time s. -/
theorem quadratic_branch_slope_at_arrival_eq_linear_branch_slope (q n0 w s l ep : ℝ) (hq : 0 < q) (hn0 : 0 < n0) (hw : 0 < w) (hs : 0 < s) (hl : 0 < l)
    (hep : 0 < ep) :
    deriv (fun s ↦ q * n0 * w ^ 2 * s ^ 2 / (2 * ep)) (l / w) = deriv (fun s ↦ q * n0 * l * (w * s - l / 2) / ep) s := by
  have hder1 : HasDerivAt (fun s ↦ q * n0 * w ^ 2 * s ^ 2 / (2 * ep)) _ (l / w) :=
    (((hasDerivAt_id' _).fun_pow 2).const_mul (q * n0 * w ^ 2)).div_const (2 * ep)
  have hder2 : HasDerivAt (fun s ↦ q * n0 * l * (w * s - l / 2) / ep) _ s :=
    ((((hasDerivAt_id' _).const_mul w).sub_const (l / 2)).const_mul (q * n0 * l)).div_const ep
  rw [hder1.deriv, hder2.deriv]
  grind

/-- At stress time s, the quadratic expression for the magnitude of the flat-band shift minus the linear one equals q·n0·(w·s − l)²/(2·ep). -/
theorem quadratic_branch_excess_over_linear_branch (q n0 w s l ep : ℝ) (hq : 0 < q) (hn0 : 0 < n0) (hw : 0 < w) (hs : 0 < s) (hl : 0 < l)
    (hep : 0 < ep) :
    q * n0 * w ^ 2 * s ^ 2 / (2 * ep) - q * n0 * l * (w * s - l / 2) / ep = q * n0 * (w * s - l) ^ 2 / (2 * ep) := by
  ring

end FlatBandShiftOfAnAg
